import Mathlib

/-!
# First-order shift of massive Dirac Landau levels by the free-electron kinetic energy

An electron in one valley of a two-band massive Dirac model moves in a perpendicular magnetic field B. The Hamiltonian also contains the free-electron kinetic energy ħ²k²/2m₀, with m₀ the free-electron mass. The Landau levels with index n ≥ 1 are taken to be n·z ± √((G − t·z)²/4 + s), measured from the middle of the gap. Here G is the band gap without the field, t = ±1 is the valley index, and z = ħeB/m₀ is the free-electron cyclotron energy, which carries the added kinetic term. The symbol s stands for 2nħ²v²/l², with v the Dirac velocity and l = √(ħ/eB) the magnetic length. The derivatives are taken with respect to z at z = 0, with s held fixed, so that z varies through 1/m₀ and not through B.
-/

open Real

namespace FirstOrderShiftOfMassiveDirac

/-- At z = 0, the derivative of the upper (conduction) Landau level with respect to the free-electron cyclotron energy z is n − tG/(4√(G²/4 + s)). -/
theorem deriv_upper_landau_level_at_zero_free_cyclotron_energy (t G n s : ℝ) (hG : 0 < G) (hn : 0 < n) (hs : 0 < s) :
    deriv (fun z ↦ n * z + √((G - t * z) ^ 2 / 4 + s)) 0 = n - t * G / (4 * √(G ^ 2 / 4 + s)) := by
  have hder : HasDerivAt (fun z ↦ n * z + √((G - t * z) ^ 2 / 4 + s)) _ 0 :=
    ((hasDerivAt_id' _).const_mul n).fun_add (((((((hasDerivAt_id' _).const_mul t).const_sub G).fun_pow 2).div_const 4).add_const s).sqrt (by positivity))
  rw [hder.deriv]
  ring

/-- At z = 0, the derivative of the lower (valence) Landau level with respect to the free-electron cyclotron energy z is n + tG/(4√(G²/4 + s)). -/
theorem deriv_lower_landau_level_at_zero_free_cyclotron_energy (t G n s : ℝ) (hG : 0 < G) (hn : 0 < n) (hs : 0 < s) :
    deriv (fun z ↦ n * z - √((G - t * z) ^ 2 / 4 + s)) 0 = n + t * G / (4 * √(G ^ 2 / 4 + s)) := by
  have hder : HasDerivAt (fun z ↦ n * z - √((G - t * z) ^ 2 / 4 + s)) _ 0 :=
    ((hasDerivAt_id' _).const_mul n).fun_sub (((((((hasDerivAt_id' _).const_mul t).const_sub G).fun_pow 2).div_const 4).add_const s).sqrt (by positivity))
  rw [hder.deriv]
  ring

end FirstOrderShiftOfMassiveDirac
